import Mathlib

/-!
# Bruggeman permittivity of a film of randomly oriented uniaxial grains

A dense polycrystalline film consists of randomly oriented uniaxial dielectric grains with principal relative permittivities p, p (basal plane) and q (c axis), both positive. Fields are electrostatic, without free charge. Bruggeman's approximation treats each grain as a sphere in a uniform medium of relative permittivity x > 0.

For a distant field E₀ along a principal axis, the potential outside the sphere is −E₀(r − k·lam³/r²)cos θ, with r the distance from the centre, θ the polar angle, lam the radius and k the dipole factor. Outside the first theorem, k instead denotes a principal permittivity, whose dipole factor is (k − x)/(k + 2x). The dipole factors for p and q are gp and gq; Gx is their orientational mean.

Self-consistency requires Gx = 0, that is, 2x² − px − pq = 0. The positive root ef is the film's effective relative permittivity.
-/

open Real

namespace BruggemanPermittivityOfAFilmOf

/-- The radial factor r − k·lam³/r² of the outer potential, with k the dipole factor, has derivative 1 + 2k with respect to r at the sphere's surface r = lam. -/
theorem outer_potential_radial_slope_at_surface (k lam : ℝ) (hk : 0 < k) (hlam : 0 < lam) :
    deriv (fun r ↦ r - k * lam ^ 3 / r ^ 2) lam = 1 + 2 * k := by
  have hder : HasDerivAt (fun r ↦ r - k * lam ^ 3 / r ^ 2) _ lam :=
    (hasDerivAt_id' _).fun_sub ((hasDerivAt_const _ (k * lam ^ 3)).fun_div ((hasDerivAt_id' _).fun_pow 2) (by positivity))
  rw [hder.deriv]
  field_simp
  ring

/-- The mean dipole factor over two basal axes and one c axis equals (pq + px − 2x²)/((p + 2x)(q + 2x)). -/
theorem mean_dipole_factor_closed_form (p q x gp gq Gx : ℝ) (hp : 0 < p) (hq : 0 < q) (hx : 0 < x)
    (egp : gp = (p - x) / (p + 2 * x)) (egq : gq = (q - x) / (q + 2 * x))
    (eGx : Gx = (2 * gp + gq) / 3) :
    Gx = (p * q + p * x - 2 * x ^ 2) / ((p + 2 * x) * (q + 2 * x)) := by
  subst eGx egq egp
  field_simp
  ring

/-- At the basal permittivity x = p, the quadratic 2x² − px − pq equals p(p − q). -/
theorem self_consistency_quadratic_at_basal_value (p q : ℝ) (hp : 0 < p) (hq : 0 < q) :
    2 * p ^ 2 - p * p - p * q = p * (p - q) := by
  ring

/-- At the axial permittivity x = q, the quadratic 2x² − px − pq equals 2q(q − p). -/
theorem self_consistency_quadratic_at_axial_value (p q : ℝ) (hp : 0 < p) (hq : 0 < q) :
    2 * q ^ 2 - p * q - p * q = 2 * q * (q - p) := by
  ring

/-- At fixed permittivity x of the medium, the derivative of the dipole factor with respect to the principal permittivity k is 3x/(k + 2x)². -/
theorem dipole_factor_deriv_wrt_principal_permittivity (x k : ℝ) (hx : 0 < x) (hk : 0 < k) :
    deriv (fun k ↦ (k - x) / (k + 2 * x)) k = 3 * x / (k + 2 * x) ^ 2 := by
  have hder : HasDerivAt (fun k ↦ (k - x) / (k + 2 * x)) _ k :=
    ((hasDerivAt_id' _).sub_const x).fun_div ((hasDerivAt_id' _).add_const (2 * x)) (by positivity)
  rw [hder.deriv]
  ring

/-- At fixed principal permittivity k, the derivative of the dipole factor with respect to the permittivity x of the medium is −3k/(k + 2x)². -/
theorem dipole_factor_deriv_wrt_medium_permittivity (x k : ℝ) (hx : 0 < x) (hk : 0 < k) :
    deriv (fun x ↦ (k - x) / (k + 2 * x)) x = (-3) * k / (k + 2 * x) ^ 2 := by
  have hder : HasDerivAt (fun x ↦ (k - x) / (k + 2 * x)) _ x :=
    ((hasDerivAt_id' _).const_sub k).fun_div (((hasDerivAt_id' _).const_mul 2).const_add k) (by positivity)
  rw [hder.deriv]
  ring

/-- For the film permittivity ef = (p + √(p² + 8pq))/4, the logarithmic sensitivity (q/ef)·∂ef/∂q at fixed p equals (2·ef − p)/(4·ef − p). -/
theorem log_sensitivity_of_film_permittivity_to_axial_value (p q ef : ℝ) (hp : 0 < p) (hq : 0 < q) (hne : 4 * ef - p ≠ 0)
    (eef : ef = (p + √(p ^ 2 + 8 * p * q)) / 4) :
    q * deriv (fun q ↦ (p + √(p ^ 2 + 8 * p * q)) / 4) q / ef = (2 * ef - p) / (4 * ef - p) := by
  subst eef
  have hder : HasDerivAt (fun q ↦ (p + √(p ^ 2 + 8 * p * q)) / 4) _ q :=
    (((((hasDerivAt_id' _).const_mul (8 * p)).const_add (p ^ 2)).sqrt (by positivity)).const_add p).div_const 4
  rw [hder.deriv]
  grind

/-- At the mean of the three principal permittivities, x = (2p + q)/3, the quadratic 2x² − px − pq equals 2(q − p)²/9. -/
theorem self_consistency_quadratic_at_mean_principal_value (p q : ℝ) (hp : 0 < p) (hq : 0 < q) :
    2 * ((2 * p + q) / 3) ^ 2 - p * ((2 * p + q) / 3) - p * q = 2 * (q - p) ^ 2 / 9 := by
  ring

end BruggemanPermittivityOfAFilmOf
